import Mathlib

/-!
# Spreading of a liquid drop under a free template

A thin circular liquid drop lies between a substrate and a parallel, rigid, weightless template, which sinks as capillary suction spreads the drop. The liquid is Newtonian and incompressible, does not slip at the walls, and its inertia is neglected. The contact angles stay constant, and the moving contact lines add no dissipation.

r is the distance from the drop's axis, Rw the wetted radius, H the film thickness and v the closing speed −dH/dt; vs is the closing speed when no load acts on the template. m is the viscosity, g the surface tension and V the drop volume. ha and hb are the starting and final thicknesses. th and ph are the contact angles at template and substrate, in radians and measured through the liquid; Cs is the sum of their cosines. Pressures are relative to the surrounding air, and the edge pressure is −g·Cs/H.
-/

open Real

namespace SpreadingOfALiquidDropUnder

/-- For the outward flow r·v/2 per unit length of circumference, the radial divergence equals the closing speed v. -/
theorem radial_outflow_balances_closing_speed (r v : ℝ) (hr : 0 < r) (hv : 0 < v) :
    deriv (fun r ↦ r * (r * v / 2)) r / r = v := by
  have hder : HasDerivAt (fun r ↦ r * (r * v / 2)) _ r :=
    (hasDerivAt_id' _).fun_mul (((hasDerivAt_id' _).mul_const v).div_const 2)
  rw [hder.deriv]
  field_simp
  ring

/-- Inserted into the law for viscous flow between two walls, the pressure profile −g·Cs/H + 3·m·v·(Rw² − r²)/H³ gives the outward flow r·v/2 per unit length of circumference. -/
theorem pressure_profile_drives_radial_outflow (r Rw H v m g Cs : ℝ) (hr : 0 < r) (hRw : 0 < Rw) (hH : 0 < H) (hv : 0 < v) (hm : 0 < m)
    (hg : 0 < g) (hCs : 0 < Cs) :
    (-H ^ 3) / (12 * m) * deriv (fun r ↦ (-g) * Cs / H + 3 * m * v * (Rw ^ 2 - r ^ 2) / H ^ 3) r = r * v / 2 := by
  have hder : HasDerivAt (fun r ↦ (-g) * Cs / H + 3 * m * v * (Rw ^ 2 - r ^ 2) / H ^ 3) _ r :=
    (((((hasDerivAt_id' _).fun_pow 2).const_sub (Rw ^ 2)).const_mul (3 * m * v)).div_const (H ^ 3)).const_add ((-g) * Cs / H)
  rw [hder.deriv]
  field_simp
  ring

/-- At the closing speed vs = 2·g·Cs·H²/(3·m·Rw²), the pressure profile has the value +g·Cs/H at the centre of the drop, the edge pressure with its sign reversed. -/
theorem centre_pressure_opposite_to_edge_pressure (Rw H m g Cs vs : ℝ) (hRw : 0 < Rw) (hH : 0 < H) (hm : 0 < m) (hg : 0 < g) (hCs : 0 < Cs)
    (evs : vs = 2 * g * Cs * H ^ 2 / (3 * m * Rw ^ 2)) :
    (-g) * Cs / H + 3 * m * vs * Rw ^ 2 / H ^ 3 = g * Cs / H := by
  subst evs
  field_simp
  ring

/-- With each squared wetted radius written as volume over π times thickness, the spreading time equals 3·m·V/(4π·g·Cs) times the difference 1/hb² − 1/ha². -/
theorem spreading_time_in_terms_of_thickness (m g Cs V ha hb : ℝ) (hm : 0 < m) (hg : 0 < g) (hCs : 0 < Cs) (hV : 0 < V) (hha : 0 < ha)
    (hhb : 0 < hb) :
    3 * π * m * ((V / (π * hb)) ^ 2 - (V / (π * ha)) ^ 2) / (4 * g * Cs * V) = 3 * m * V / (4 * π * g * Cs) * (1 / hb ^ 2 - 1 / ha ^ 2) := by
  field_simp

/-- The relative rate of change of 1/(cos th + cos ph) with the template angle th, at fixed substrate angle, is sin th/(cos th + cos ph). -/
theorem relative_sensitivity_to_template_angle (th ph : ℝ) (hth : 0 < th) (hph : 0 < ph) (hne : cos th + cos ph ≠ 0) :
    (cos th + cos ph) * deriv (fun th ↦ 1 / (cos th + cos ph)) th = sin th / (cos th + cos ph) := by
  have hder : HasDerivAt (fun th ↦ 1 / (cos th + cos ph)) _ th :=
    (hasDerivAt_const _ 1).fun_div ((hasDerivAt_id' _).cos.add_const (cos ph)) hne
  rw [hder.deriv]
  field_simp
  ring

end SpreadingOfALiquidDropUnder
